import Mathlib

/-!
# Near-core field of an interface edge dislocation and the elastic contrast of film and substrate

A straight edge dislocation lies in the bonded interface of a film and a substrate, with its Burgers vector in the interface. Both media are linear, isotropic and in plane strain. Around the line, r is the distance and th the polar angle from the interface, positive on the film side. Near the core, the radial, hoop and shear stresses are srr = −S·sin th/r, stt = −T·sin th/r and srt = T·cos th/r, with stress coefficients S and T (force per length). The radial displacement is ur = −Pc·sin th·log r + (Nc/2)·th·cos th, where Pc and Nc are constants set by S, T, g and v.

The film has shear modulus g and Poisson ratio v. The substrate has g(1 + ep) and v + q·ep, so ep measures the mismatch and q is the change of Poisson ratio per unit ep. Each medium has the modulus M = shear modulus/(1 − Poisson ratio).
-/

open Real

namespace NearCoreFieldOfAnInterface

/-- The near-core stresses of the dislocation satisfy the radial equilibrium equation without body force. -/
theorem radial_equilibrium_near_core (r th S T srr stt : ℝ) (hr : 0 < r) (hth : 0 < th) (hS : 0 < S) (hT : 0 < T)
    (esrr : srr = (-S) * sin th / r) (estt : stt = (-T) * sin th / r) :
    deriv (fun r ↦ (-S) * sin th / r) r + deriv (fun th ↦ T * cos th / r) th / r + (srr - stt) / r = 0 := by
  subst estt esrr
  have hder1 : HasDerivAt (fun r ↦ (-S) * sin th / r) _ r :=
    (hasDerivAt_const _ ((-S) * sin th)).fun_div (hasDerivAt_id' _) (by positivity)
  have hder2 : HasDerivAt (fun th ↦ T * cos th / r) _ th :=
    ((hasDerivAt_id' _).cos.const_mul T).div_const r
  rw [hder1.deriv, hder2.deriv]
  ring

/-- The near-core shear and hoop stresses satisfy the angular equilibrium equation without body force. -/
theorem angular_equilibrium_near_core (r th T srt : ℝ) (hr : 0 < r) (hth : 0 < th) (hT : 0 < T) (esrt : srt = T * cos th / r) :
    deriv (fun r ↦ T * cos th / r) r + deriv (fun th ↦ (-T) * sin th / r) th / r + 2 * srt / r = 0 := by
  subst esrt
  have hder1 : HasDerivAt (fun r ↦ T * cos th / r) _ r :=
    (hasDerivAt_const _ (T * cos th)).fun_div (hasDerivAt_id' _) (by positivity)
  have hder2 : HasDerivAt (fun th ↦ (-T) * sin th / r) _ th :=
    ((hasDerivAt_id' _).sin.const_mul (-T)).div_const r
  rw [hder1.deriv, hder2.deriv]
  ring

/-- The derivative of the radial displacement with respect to r equals the radial strain that Hooke's law in plane strain gives for the near-core stresses. -/
theorem radial_strain_eq_plane_strain_hooke (r th S T g v srr stt : ℝ) (hr : 0 < r) (hth : 0 < th) (hS : 0 < S) (hT : 0 < T)
    (hg : 0 < g) (hv : 0 < v) (esrr : srr = (-S) * sin th / r)
    (estt : stt = (-T) * sin th / r) :
    deriv (fun r ↦ (-(((1 - v) * S - v * T) / (2 * g))) * sin th * log r + (2 * T + (1 - 2 * v) * (S + T)) / (2 * g) / 2 * th * cos th) r = ((1 - v) * srr - v * stt) / (2 * g) := by
  subst estt esrr
  have hder : HasDerivAt (fun r ↦ (-(((1 - v) * S - v * T) / (2 * g))) * sin th * log r + (2 * T + (1 - 2 * v) * (S + T)) / (2 * g) / 2 * th * cos th) _ r :=
    (((hasDerivAt_id' _).log (by positivity)).const_mul ((-(((1 - v) * S - v * T) / (2 * g))) * sin th)).add_const ((2 * T + (1 - 2 * v) * (S + T)) / (2 * g) / 2 * th * cos th)
  rw [hder.deriv]
  ring

/-- The hoop strain formed from the radial and angular displacements equals the one that Hooke's law in plane strain gives for the near-core stresses. -/
theorem hoop_strain_eq_plane_strain_hooke (r th S T g v srr stt Nc Pc ur : ℝ) (hr : 0 < r) (hth : 0 < th) (hS : 0 < S) (hT : 0 < T)
    (hg : 0 < g) (hv : 0 < v) (esrr : srr = (-S) * sin th / r)
    (estt : stt = (-T) * sin th / r) (eNc : Nc = (2 * T + (1 - 2 * v) * (S + T)) / (2 * g))
    (ePc : Pc = ((1 - v) * S - v * T) / (2 * g))
    (eur : ur = (-Pc) * sin th * log r + Nc / 2 * th * cos th) :
    (ur + deriv (fun th ↦ (((1 - v) * T - v * S) / (2 * g) - (2 * T + (1 - 2 * v) * (S + T)) / (2 * g) / 2) * cos th - ((1 - v) * S - v * T) / (2 * g) * cos th * log r - (2 * T + (1 - 2 * v) * (S + T)) / (2 * g) / 2 * th * sin th) th) / r = ((1 - v) * stt - v * srr) / (2 * g) := by
  subst eur ePc eNc estt esrr
  have hder : HasDerivAt (fun th ↦ (((1 - v) * T - v * S) / (2 * g) - (2 * T + (1 - 2 * v) * (S + T)) / (2 * g) / 2) * cos th - ((1 - v) * S - v * T) / (2 * g) * cos th * log r - (2 * T + (1 - 2 * v) * (S + T)) / (2 * g) / 2 * th * sin th) _ th :=
    (((hasDerivAt_id' _).cos.const_mul (((1 - v) * T - v * S) / (2 * g) - (2 * T + (1 - 2 * v) * (S + T)) / (2 * g) / 2)).fun_sub (((hasDerivAt_id' _).cos.const_mul (((1 - v) * S - v * T) / (2 * g))).mul_const (log r))).fun_sub (((hasDerivAt_id' _).const_mul ((2 * T + (1 - 2 * v) * (S + T)) / (2 * g) / 2)).fun_mul (hasDerivAt_id' _).sin)
  rw [hder.deriv]
  ring

/-- The contrast (M of substrate − M of film)/(M of substrate + M of film) has the derivative (1 + q/(1 − v))/2 with respect to ep at ep = 0, where the two media have equal constants. -/
theorem deriv_modulus_contrast_at_equal_constants (g v q : ℝ) (hg : 0 < g) (hv : 0 < v)
    (hne : g * (1 + 0) / (1 - v - q * 0) + g / (1 - v) ≠ 0) (hne1 : 1 - v - q * 0 ≠ 0)
    (hne2 : 1 - v ≠ 0) :
    deriv (fun ep ↦ (g * (1 + ep) / (1 - v - q * ep) - g / (1 - v)) / (g * (1 + ep) / (1 - v - q * ep) + g / (1 - v))) 0 = (1 + q / (1 - v)) / 2 := by
  have hder : HasDerivAt (fun ep ↦ (g * (1 + ep) / (1 - v - q * ep) - g / (1 - v)) / (g * (1 + ep) / (1 - v - q * ep) + g / (1 - v))) _ 0 :=
    (((((hasDerivAt_id' _).const_add 1).const_mul g).fun_div (((hasDerivAt_id' _).const_mul q).const_sub (1 - v)) (by positivity)).sub_const (g / (1 - v))).fun_div (((((hasDerivAt_id' _).const_add 1).const_mul g).fun_div (((hasDerivAt_id' _).const_mul q).const_sub (1 - v)) (by positivity)).add_const (g / (1 - v))) (by positivity)
  rw [hder.deriv]
  grind

end NearCoreFieldOfAnInterface
